import Mathlib

/-!
# Two algebraic steps in the Thomas-Fermi limit of large nuclear charge

For nonrelativistic electrons among clamped nuclei of total charge Z, the ratio of the quantum energy to the Thomas-Fermi energy tends to 1 as Z → ∞, with N/Z ≤ 1 (N electrons), charge fractions and scaled nuclear positions fixed. Two algebraic steps from this setting follow.

Convergence of the density is shown by averaging two densities and using that the Coulomb self-repulsion is quadratic. The first theorem is the scalar form of this step: x and y are positive numbers standing in for the two densities, and the square stands in for the self-repulsion.

The second concerns a model atom with N = Z electrons that obey the Pauli principle but do not repel. Hydrogenic shell j holds 2j² electrons. Here x is the number of full shells, treated as a positive real, so a closed-shell atom has Z = x(x + 1)(2x + 1)/3.
-/

open Real

namespace TwoAlgebraicStepsInTheThomas

/-- For positive x and y, the mean of their squares exceeds the square of their mean by (x − y)²/4. -/
theorem mean_of_squares_sub_square_of_mean (x y : ℝ) (hx : 0 < x) (hy : 0 < y) :
    (x ^ 2 + y ^ 2) / 2 - ((x + y) / 2) ^ 2 = (x - y) ^ 2 / 4 := by
  ring

/-- Three halves of the electron count x(x + 1)(2x + 1)/3 of x full hydrogenic shells equals (x + ½)³ − (x + ½)/4. -/
theorem three_halves_closed_shell_count_eq_shifted_cubic (x : ℝ) (hx : 0 < x) :
    3 / 2 * x * (x + 1) * (2 * x + 1) / 3 = (x + 1 / 2) ^ 3 - (x + 1 / 2) / 4 := by
  ring

end TwoAlgebraicStepsInTheThomas
